import Mathlib

/-!
# Squared distances in a triangular contact array split among masks

Contact centres form an unbounded triangular array with nearest-neighbour distance d and are divided equally among masks, each a translate of one sublattice. The centres are the points iu + jv, where u = (d, 0) and v = (d/2, √3·d/2) have length d and enclose 60°. Write Q(i, j) = i² + ij + j². The coefficients a and b define the vector s = au + bv and its rotation by 60°, t = −bu + (a + b)v, which generate a sublattice for Q(a, b) masks. The coefficients m and k specify the sublattice vector ms + kt = (am − bk)u + (bm + (a + b)k)v. In the array, i, j, a, b, m and k are integers. In the theorems, they and d are positive real numbers.
-/

open Real

namespace SquaredDistancesInATriangularContact

/-- For positive d, i and j, the squares of the Cartesian components of iu + jv add up to d²(i² + ij + j²). -/
theorem squared_length_of_array_vector (d i j : ℝ) (hd : 0 < d) (hi : 0 < i) (hj : 0 < j) :
    (i * d + j * d / 2) ^ 2 + (√3 * j * d / 2) ^ 2 = d ^ 2 * (i ^ 2 + i * j + j ^ 2) := by
  field_simp
  rw [Real.sq_sqrt (by positivity)]
  ring

/-- For positive i and j, four times Q(i, j) equals (2i + j)² + 3j². -/
theorem four_times_distance_form_eq_square_add_three_squares (i j : ℝ) (hi : 0 < i) (hj : 0 < j) :
    4 * (i ^ 2 + i * j + j ^ 2) = (2 * i + j) ^ 2 + 3 * j ^ 2 := by
  ring

/-- For positive a, b, m and k, the form Q evaluated at the coefficients am − bk and bm + (a + b)k of the vector ms + kt equals the product Q(a, b)·Q(m, k). -/
theorem distance_form_of_sublattice_vector_factorizes (a b m k : ℝ) (ha : 0 < a) (hb : 0 < b) (hm : 0 < m) (hk : 0 < k) :
    (a * m - b * k) ^ 2 + (a * m - b * k) * (b * m + (a + b) * k) + (b * m + (a + b) * k) ^ 2 = (a ^ 2 + a * b + b ^ 2) * (m ^ 2 + m * k + k ^ 2) := by
  ring

/-- For positive i and j, Q(i, j) equals (i − j)² + 3ij. -/
theorem distance_form_eq_squared_difference_add_three_products (i j : ℝ) (hi : 0 < i) (hj : 0 < j) :
    i ^ 2 + i * j + j ^ 2 = (i - j) ^ 2 + 3 * i * j := by
  ring

end SquaredDistancesInATriangularContact
